import Mathlib

/-!
# Algebraic steps in the demixing criterion of the symmetric NRTL model

A binary liquid with mole fractions x and 1−x is described by the symmetric NRTL model, with dimensionless energy parameter t = τ₁₂ = τ₂₁, non-randomness parameter α and g = exp(−αt). Its molar excess Gibbs energy in units of RT is ψ = x(1−x)(t·g/D1 + t·g/D2), with denominators D1 = x + (1−x)g and D2 = 1−x + x·g; bb = 1−g is dD1/dx. The second x-derivative of the molar Gibbs energy of mixing, in units of RT, is (1−S)/[x(1−x)], where S = 2t·g²·x(1−x)(1/D1³ + 1/D2³), so a composition is unstable when S > 1. At the equimolar composition, S equals S₀ = 8t·g²/(1+g)³. The variable u = 2x−1 measures the departure from that composition, and kk = (1−g)/(1+g).
-/

open Real

namespace AlgebraicStepsInTheDemixingCriterion

/-- The polynomial D1² + (1−2x)·bb·D1 − x(1−x)·bb², which up to a factor −2 is the numerator over D1³ of the second x-derivative of x(1−x)/D1, factorises as (D1 − bb·x)(D1 + bb(1−x)). -/
theorem curvature_numerator_factorises (x g D1 bb : ℝ) (hx : 0 < x) (hg : 0 < g) (eD1 : D1 = x + (1 - x) * g) (ebb : bb = 1 - g) :
    D1 ^ 2 + (1 - 2 * x) * bb * D1 - x * (1 - x) * bb ^ 2 = (D1 - bb * x) * (D1 + bb * (1 - x)) := by
  subst ebb eD1
  ring

/-- For g = 1, the NRTL excess Gibbs energy ψ takes the Margules form 2t·x(1−x). -/
theorem excess_gibbs_energy_is_margules_at_g_one (x t : ℝ) (hx : 0 < x) (ht : 0 < t) (hne : x + (1 - x) * 1 ≠ 0)
    (hne1 : 1 - x + x * 1 ≠ 0) :
    x * (1 - x) * (t * 1 / (x + (1 - x) * 1) + t * 1 / (1 - x + x * 1)) = 2 * t * x * (1 - x) := by
  ring

/-- At x = (1+u)/2 with u > 0, the denominator D1 equals (1+g)(1 + kk·u)/2. -/
theorem first_denominator_in_centred_composition (u g kk : ℝ) (hu : 0 < u) (hg : 0 < g) (ekk : kk = (1 - g) / (1 + g)) :
    (1 + u) / 2 + (1 - (1 + u) / 2) * g = (1 + g) * (1 + kk * u) / 2 := by
  subst ekk
  field_simp
  ring

/-- At x = (1+u)/2 with u > 0, the denominator D2 equals (1+g)(1 − kk·u)/2. -/
theorem second_denominator_in_centred_composition (u g kk : ℝ) (hu : 0 < u) (hg : 0 < g) (ekk : kk = (1 - g) / (1 + g)) :
    1 - (1 + u) / 2 + (1 + u) / 2 * g = (1 + g) * (1 - kk * u) / 2 := by
  subst ekk
  field_simp
  ring

/-- At the composition x = g/(2+g), the denominator D1 equals 3g/(2+g). -/
theorem first_denominator_at_test_composition (g : ℝ) (hg : 0 < g) :
    g / (2 + g) + (1 - g / (2 + g)) * g = 3 * g / (2 + g) := by
  field_simp
  ring

/-- For kk = (1−g)/(1+g) with g > 0, the quantity 1 − kk² equals 4g/(1+g)². -/
theorem one_sub_kk_squared_in_terms_of_g (g kk : ℝ) (hg : 0 < g) (ekk : kk = (1 - g) / (1 + g)) :
    1 - kk ^ 2 = 4 * g / (1 + g) ^ 2 := by
  subst ekk
  field_simp
  ring

end AlgebraicStepsInTheDemixingCriterion
